import Mathlib

/-!
# Inelastic scattering from a crystal: the neutron golden-rule factor and the X-ray wave-vector transfer

A neutron or X-ray photon scatters once from a crystal, as described by Fermi's golden rule. Its wave number is k1 before scattering and k2 afterwards.

The neutron is nonrelativistic, with mass ms and final energy E′ = hb²·k2²/(2·ms), where hb is the reduced Planck constant ħ. Plane waves are normalised in a volume Vb. The Fermi pseudopotential gives a matrix element with prefactor 2π·hb²/(ms·Vb). The number of final states per unit solid angle and energy is Vb·k2²/((2π)³·dE′/dk2), and the incident flux is hb·k1/(ms·Vb).

For the photon, x is the scattering angle and y = ħω/E is the energy loss ħω as a fraction of the incident energy E, so the final wave number is k2 = k1·(1 − y). The squared wave-vector transfer is Q² = (k1 − k2)² + 4·k1·k2·sin²(x/2).
-/

open Real

namespace InelasticScatteringFromACrystalThe

/-- For a neutron, 2π/ħ times the squared prefactor of the matrix element times the density of final states, divided by the incident flux, equals k2/k1, the ratio of final to incident wave number. -/
theorem neutron_golden_rule_factor_eq_wave_number_ratio (hb ms Vb k1 k2 : ℝ) (hhb : 0 < hb) (hms : 0 < ms) (hVb : 0 < Vb) (hk1 : 0 < k1)
    (hk2 : 0 < k2) (hne : (2 * π) ^ 3 * deriv (fun k2 ↦ hb ^ 2 * k2 ^ 2 / (2 * ms)) k2 ≠ 0) :
    2 * π / hb * (2 * π * hb ^ 2 / (ms * Vb)) ^ 2 * Vb * k2 ^ 2 / ((2 * π) ^ 3 * deriv (fun k2 ↦ hb ^ 2 * k2 ^ 2 / (2 * ms)) k2) / (hb * k1 / (ms * Vb)) = k2 / k1 := by
  have hder : HasDerivAt (fun k2 ↦ hb ^ 2 * k2 ^ 2 / (2 * ms)) _ k2 :=
    (((hasDerivAt_id' _).fun_pow 2).const_mul (hb ^ 2)).div_const (2 * ms)
  rw [hder.deriv]
  field_simp
  ring

/-- With the photon's final wave number written as k1·(1 − y), the expression for the squared wave-vector transfer at scattering angle x equals k1²·(y² + 4·(1 − y)·sin²(x/2)). -/
theorem photon_wave_vector_transfer_sq_in_terms_of_fractional_energy_loss (k1 x y : ℝ) (hk1 : 0 < k1) :
    (k1 - k1 * (1 - y)) ^ 2 + 4 * k1 * (k1 * (1 - y)) * (sin (x / 2)) ^ 2 = k1 ^ 2 * (y ^ 2 + 4 * (1 - y) * (sin (x / 2)) ^ 2) := by
  ring

end InelasticScatteringFromACrystalThe
